import Mathlib

/-!
# Sensitivity of the lobe spread and correlation inferred from the read margin of a 6T cell

The read margin of a 6T memory cell is M = min(X₁, X₂), where X₁ and X₂ are the margins of the two lobes of its read butterfly. The pair (X₁, X₂) is assumed jointly Gaussian with common mean μ, common standard deviation σ and correlation ρ. In the theorems, V is the variance of M, and D is μ minus the mean of M, which equals the mean of |X₁ − X₂|/2. Both are taken to be positive. The model gives σ = √(V + D²) and ρ = 1 − πD²/(V + D²); these two formulas are taken as given here. The theorems compute partial derivatives of them, which enter the first-order propagation of sampling errors in D and V to the inferred σ and ρ.
-/

open Real

namespace SensitivityOfTheLobeSpreadAnd

/-- At fixed read-margin variance V, the derivative of the lobe standard deviation σ = √(V + D²) with respect to the gap D between the mean lobe margin and the mean read margin is D/√(V + D²). -/
theorem deriv_lobe_spread_wrt_mean_gap (D V : ℝ) (hD : 0 < D) (hV : 0 < V) :
    deriv (fun D ↦ √(V + D ^ 2)) D = D / √(V + D ^ 2) := by
  have hder : HasDerivAt (fun D ↦ √(V + D ^ 2)) _ D :=
    (((hasDerivAt_id' _).fun_pow 2).const_add V).sqrt (by positivity)
  rw [hder.deriv]
  ring

/-- At fixed mean gap D, the derivative of the lobe correlation ρ = 1 − πD²/(V + D²) with respect to the read-margin variance V is πD²/(V + D²)². -/
theorem deriv_lobe_correlation_wrt_read_margin_variance (D V : ℝ) (hD : 0 < D) (hV : 0 < V) :
    deriv (fun V ↦ 1 - π * D ^ 2 / (V + D ^ 2)) V = π * D ^ 2 / (V + D ^ 2) ^ 2 := by
  have hder : HasDerivAt (fun V ↦ 1 - π * D ^ 2 / (V + D ^ 2)) _ V :=
    ((hasDerivAt_const _ (π * D ^ 2)).fun_div ((hasDerivAt_id' _).add_const (D ^ 2)) (by positivity)).const_sub 1
  rw [hder.deriv]
  ring

/-- At fixed read-margin variance V, the derivative of the lobe correlation ρ = 1 − πD²/(V + D²) with respect to the mean gap D is −2πDV/(V + D²)². -/
theorem deriv_lobe_correlation_wrt_mean_gap (D V : ℝ) (hD : 0 < D) (hV : 0 < V) :
    deriv (fun D ↦ 1 - π * D ^ 2 / (V + D ^ 2)) D = (-2) * π * D * V / (V + D ^ 2) ^ 2 := by
  have hder : HasDerivAt (fun D ↦ 1 - π * D ^ 2 / (V + D ^ 2)) _ D :=
    ((((hasDerivAt_id' _).fun_pow 2).const_mul π).fun_div (((hasDerivAt_id' _).fun_pow 2).const_add V) (by positivity)).const_sub 1
  rw [hder.deriv]
  ring

end SensitivityOfTheLobeSpreadAnd
